import Mathlib

/-!
# Plate force and peak stress of a silicon strip folded between parallel plates

A weightless, linearly elastic silicon strip, flat when unloaded, is bent cylindrically into a U between rigid, frictionless parallel plates. Strains are small, and both legs lie flat on the plates. hs is the strip's thickness, Gs the gap between the plate faces, and Ds = Gs − hs the distance between the legs' neutral planes. Es is the modulus for cylindrical bending and Bs = Es·hs³/12 the bending stiffness per unit width. Js stands for ∫√(cos θ) dθ from 0 to π/2, about 1.198; the theorems use only its positivity.

These results for the fold are taken as given: the apex curvature is κₘ = 2·Js/Ds; per unit width, the plate force is Bs·κₘ²/2 and the bending energy is 2·Js²·Bs/Ds; the peak tensile bending stress is σ = Js·Es·hs/(Gs − hs). All variables are positive, and log is the natural logarithm.
-/

open Real

namespace PlateForceAndPeakStressOf

/-- At fixed stiffness, minus the derivative of the bending energy 2·Js²·Bs/Ds with respect to the separation Ds equals the plate force Bs·κₘ²/2, where κₘ = 2·Js/Ds. -/
theorem neg_deriv_bending_energy_eq_plate_force (Bs Ds Js : ℝ) (hBs : 0 < Bs) (hDs : 0 < Ds) (hJs : 0 < Js) :
    -deriv (fun Ds ↦ 2 * Js ^ 2 * Bs / Ds) Ds = Bs * (2 * Js / Ds) ^ 2 / 2 := by
  have hder : HasDerivAt (fun Ds ↦ 2 * Js ^ 2 * Bs / Ds) _ Ds :=
    (hasDerivAt_const _ (2 * Js ^ 2 * Bs)).fun_div (hasDerivAt_id' _) (by positivity)
  rw [hder.deriv]
  ring

/-- At fixed gap and modulus, with Gs ≠ hs, the logarithmic sensitivity of the peak bending stress to the thickness, hs·∂(log σ)/∂hs, equals Gs/(Gs − hs). -/
theorem log_sensitivity_of_peak_stress_to_thickness_at_fixed_gap (Es hs Js Gs : ℝ) (hEs : 0 < Es) (hhs : 0 < hs) (hJs : 0 < Js) (hGs : 0 < Gs)
    (hne : Gs - hs ≠ 0) :
    hs * deriv (fun hs ↦ log (Js * Es * hs / (Gs - hs))) hs = Gs / (Gs - hs) := by
  have hder : HasDerivAt (fun hs ↦ log (Js * Es * hs / (Gs - hs))) _ hs :=
    (((hasDerivAt_id' _).const_mul (Js * Es)).fun_div ((hasDerivAt_id' _).const_sub Gs) hne).log (by positivity)
  rw [hder.deriv]
  field_simp
  ring

/-- At fixed thickness and modulus, with Gs ≠ hs, the logarithmic sensitivity of the peak bending stress to the gap, Gs·∂(log σ)/∂Gs, equals −Gs/(Gs − hs). -/
theorem log_sensitivity_of_peak_stress_to_gap_at_fixed_thickness (Es hs Js Gs : ℝ) (hEs : 0 < Es) (hhs : 0 < hs) (hJs : 0 < Js) (hGs : 0 < Gs)
    (hne : Gs - hs ≠ 0) :
    Gs * deriv (fun Gs ↦ log (Js * Es * hs / (Gs - hs))) Gs = (-Gs) / (Gs - hs) := by
  have hder : HasDerivAt (fun Gs ↦ log (Js * Es * hs / (Gs - hs))) _ Gs :=
    ((hasDerivAt_const _ (Js * Es * hs)).fun_div ((hasDerivAt_id' _).sub_const hs) hne).log (by positivity)
  rw [hder.deriv]
  field_simp
  ring

end PlateForceAndPeakStressOf
